import Mathlib

/-!
# Fano Line Shape of a Phonon Coupled to an Electronic Continuum

A crystal in its ground state scatters light. A phonon of bare frequency ω₀ is coupled by a real matrix element V ≠ 0 to electronic excitations that form a continuum of constant density ρ. Light reaches the phonon with real amplitude Tₚ and each continuum level with real amplitude Tₑ ≠ 0. At Raman shift ω within the continuum, the Stokes intensity divided by ρTₑ² is the Fano profile (qq + ee)²/(1 + ee²).

Here ee = (ω − ω₀ − δ)/Γ is the detuning from the shifted phonon in units of Γ = πρV², and qq = (VTₚ/Tₑ + δ)/Γ is the asymmetry parameter. The phonon shift is δ = V²R, where R is the principal-value integral of ρ/(ω − ω′) over the continuum frequencies ω′.
-/

open Real

namespace FanoLineShapeOfAPhonon

/-- The uncoupled continuum's contribution 1 and the term (qq² − 1 + 2·qq·ee)/(1 + ee²) due to the phonon add up to the Fano profile. -/
theorem continuum_add_phonon_term_eq_fano_profile (qq ee : ℝ) (hne : 1 + ee ^ 2 ≠ 0) :
    1 + (qq ^ 2 - 1 + 2 * qq * ee) / (1 + ee ^ 2) = (qq + ee) ^ 2 / (1 + ee ^ 2) := by
  field_simp
  ring

/-- The difference between 1 + qq² and the Fano profile at detuning ee is (1 − qq·ee)²/(1 + ee²). -/
theorem one_add_q_sq_sub_fano_profile (qq ee : ℝ) (hne : 1 + ee ^ 2 ≠ 0) :
    1 + qq ^ 2 - (qq + ee) ^ 2 / (1 + ee ^ 2) = (1 - qq * ee) ^ 2 / (1 + ee ^ 2) := by
  field_simp
  ring

end FanoLineShapeOfAPhonon
